import Mathlib

/-!
# Silicon needle under a circular micromask: cone profiles in a continuous etch

Initially flat silicon carries an opaque, non-eroding disc of radius aa. The unshadowed floor descends at speed pp, and every wall recedes horizontally at speed uu; both speeds are constant. Let x be the distance from the disc's axis, t the time in etch cycles, and h the height above the floor. In this model ∂h/∂t = uu·∂h/∂x + pp in the mask's shadow, and ∂h/∂t = uu·∂h/∂x elsewhere.

Under the mask the needle is a truncated cone whose wall has height pp·(aa − x)/uu. At t = aa/uu the contact vanishes and the mask is carried away. Afterwards the height is pp·(2·aa − x − uu·t)/uu where this is positive, and zero elsewhere. The theorems concern these two linear expressions, with all variables positive.
-/

open Real

namespace SiliconNeedleUnderACircularMicromask

/-- The radial slope of the cone wall pp·(aa − x)/uu, multiplied by −uu, equals the floor's speed pp. -/
theorem cone_wall_undercut_balances_advance (x aa uu pp : ℝ) (hx : 0 < x) (haa : 0 < aa) (huu : 0 < uu) (hpp : 0 < pp) :
    (-uu) * deriv (fun x ↦ pp * (aa - x) / uu) x = pp := by
  have hder : HasDerivAt (fun x ↦ pp * (aa - x) / uu) _ x :=
    (((hasDerivAt_id' _).const_sub aa).const_mul pp).div_const uu
  rw [hder.deriv]
  field_simp

/-- At the release time t = aa/uu, the expression pp·(2·aa − x − uu·t)/uu for the released needle equals the cone profile pp·(aa − x)/uu. -/
theorem released_profile_equals_cone_at_release (x aa uu pp : ℝ) (hx : 0 < x) (haa : 0 < aa) (huu : 0 < uu) (hpp : 0 < pp) :
    pp * (2 * aa - x - uu * (aa / uu)) / uu = pp * (aa - x) / uu := by
  field_simp
  ring

/-- The expression h = pp·(2·aa − x − uu·t)/uu for the released needle satisfies the etch equation without shadow, ∂h/∂t = uu·∂h/∂x. -/
theorem released_profile_solves_unshadowed_etch_equation (x t aa uu pp : ℝ) (hx : 0 < x) (ht : 0 < t) (haa : 0 < aa) (huu : 0 < uu) (hpp : 0 < pp) :
    deriv (fun t ↦ pp * (2 * aa - x - uu * t) / uu) t = uu * deriv (fun x ↦ pp * (2 * aa - x - uu * t) / uu) x := by
  have hder1 : HasDerivAt (fun t ↦ pp * (2 * aa - x - uu * t) / uu) _ t :=
    ((((hasDerivAt_id' _).const_mul uu).const_sub (2 * aa - x)).const_mul pp).div_const uu
  have hder2 : HasDerivAt (fun x ↦ pp * (2 * aa - x - uu * t) / uu) _ x :=
    ((((hasDerivAt_id' _).const_sub (2 * aa)).sub_const (uu * t)).const_mul pp).div_const uu
  rw [hder1.deriv, hder2.deriv]
  ring

end SiliconNeedleUnderACircularMicromask
